import Mathlib

/-!
# Mass Balance and Residual Fluoride in Cyclic Etching of a Metal Oxide

A metal oxide film is etched in cycles. Fluorination replaces each removed oxygen atom by two fluorine atoms, and a removal step follows. Gaseous products leave the surface.

In the first two theorems, the removal step takes away the whole modified layer and no unmodified oxide. M1 is the oxide mass per metal atom, w the number of oxygen atoms replaced per metal atom, and d the mass change per replacement, which is twice the fluorine atomic mass minus the oxygen atomic mass. The mass gain in fluorination divided by the mass loss in removal is w·d/(M1 + w·d); as a variable this ratio is called x.

In the third theorem, each fluorination fully converts the same number of metal atoms per unit area from oxide to fluoride, and q is the fraction of the fluoride present that each removal step leaves behind. Fluoride amounts are counted in units of the amount converted per cycle.
-/

open Real

namespace MassBalanceAndResidualFluorideIn

/-- The derivative of the gain-to-loss mass ratio with respect to the number w of replaced oxygen atoms per metal atom is M1·d/(M1 + w·d)². -/
theorem deriv_mass_gain_ratio_wrt_replaced_oxygen (M1 w d : ℝ) (hM1 : 0 < M1) (hw : 0 < w) (hd : 0 < d) :
    deriv (fun w ↦ w * d / (M1 + w * d)) w = M1 * d / (M1 + w * d) ^ 2 := by
  have hder : HasDerivAt (fun w ↦ w * d / (M1 + w * d)) _ w :=
    ((hasDerivAt_id' _).mul_const d).fun_div (((hasDerivAt_id' _).mul_const d).const_add M1) (by positivity)
  rw [hder.deriv]
  ring

/-- The number of replaced oxygen atoms per metal atom, written as M1·x/(d·(1 − x)), has the derivative M1/(d·(1 − x)²) with respect to the gain-to-loss mass ratio x. -/
theorem deriv_replaced_oxygen_wrt_mass_gain_ratio (M1 d x : ℝ) (hM1 : 0 < M1) (hd : 0 < d) (hx : 0 < x) (hne : d * (1 - x) ≠ 0)
    (hne1 : d * (1 - x) ^ 2 ≠ 0) :
    deriv (fun x ↦ M1 * x / (d * (1 - x))) x = M1 / (d * (1 - x) ^ 2) := by
  have hder : HasDerivAt (fun x ↦ M1 * x / (d * (1 - x))) _ x :=
    ((hasDerivAt_id' _).const_mul M1).fun_div (((hasDerivAt_id' _).const_sub 1).const_mul d) hne
  rw [hder.deriv]
  field_simp
  ring

/-- For a surface that starts without fluoride, the residual fluoride after three cycles of conversion and incomplete removal is q·(1 − q³)/(1 − q). -/
theorem residual_fluoride_after_three_cycles (q : ℝ) (hq : 0 < q) (hne : 1 - q ≠ 0) :
    q * (q * (q * (0 + 1) + 1) + 1) = q * (1 - q ^ 3) / (1 - q) := by
  field_simp
  ring

end MassBalanceAndResidualFluorideIn
